import Mathlib

/-!
# Read-node capacitance of a segmented memory bitline

A column of memory cells is divided into s equal local segments, each joined to a common global bitline by one selector transistor. During a read only the selector of the addressed segment conducts, and the others isolate their segments. All capacitances are independent of voltage and lead to nodes of fixed potential. The total capacitance of all local segments together is a, and b is the capacitance that each selector puts on the global line, whether it conducts or not. The part of the read-node capacitance that does not depend on s is g. The addressed cell therefore sees the capacitance g + a/s + s·b. The expression g + a/s + b is a faulty count that includes the global-line load of only one selector. The number s is treated as a positive real number.
-/

open Real

namespace ReadNodeCapacitanceOfASegmented

/-- If the global-line load of only one selector is counted, which is faulty, the resulting capacitance expression g + a/s + b has the derivative −a/s² with respect to the number of segments s. -/
theorem deriv_capacitance_counting_one_selector (a b g s : ℝ) (ha : 0 < a) (hb : 0 < b) (hg : 0 < g) (hs : 0 < s) :
    deriv (fun s ↦ g + a / s + b) s = (-a) / s ^ 2 := by
  have hder : HasDerivAt (fun s ↦ g + a / s + b) _ s :=
    (((hasDerivAt_const _ a).fun_div (hasDerivAt_id' _) (by positivity)).const_add g).add_const b
  rw [hder.deriv]
  ring

/-- Going from s to s + 1 segments at fixed total local capacitance changes the segment-dependent part of the read-node capacitance, a/s + s·b, by b − a/(s(s + 1)). -/
theorem capacitance_change_on_adding_one_segment (a b s : ℝ) (ha : 0 < a) (hb : 0 < b) (hs : 0 < s) :
    a / (s + 1) + (s + 1) * b - (a / s + s * b) = b - a / (s * (s + 1)) := by
  field_simp
  ring

/-- Doubling the number of segments from s to 2s at fixed total local capacitance changes the segment-dependent part of the read-node capacitance, a/s + s·b, by s·b − a/(2s). -/
theorem capacitance_change_on_doubling_segments (a b s : ℝ) (ha : 0 < a) (hb : 0 < b) (hs : 0 < s) :
    a / (2 * s) + 2 * s * b - (a / s + s * b) = s * b - a / (2 * s) := by
  ring

end ReadNodeCapacitanceOfASegmented
